import Mathlib

/-!
# Energy-selective spin readout: visibility and tunnel-rate ratio

A quantum dot holds one electron in its excited spin state e or ground spin state g. The electron tunnels out to a reservoir at the rate Ge from e and Gg from g, and relaxes from e to g at the rate W; excitation from g to e is left out. A detector clicks if the dot has emptied at least once before time t. For a start in e, pe and pg are the probabilities that the electron has not left by time t and is in e or in g. Vs is the click probability after a start in e minus that after a start in g.

For the tunnel rates, the Fermi level lies midway between the spin levels, and both have the same bare tunnel rate. Here x = Ez/(2kT), with Zeeman splitting Ez and reservoir temperature T. The Fermi occupations at the excited and ground levels are 1/(exp x + 1) and 1/(exp(−x) + 1).
-/

open Real

namespace EnergySelectiveSpinReadoutVisibilityAnd

/-- For a start in e, the closed form of the ground-state population pg has the time derivative W·pe − Gg·pg. -/
theorem ground_population_satisfies_rate_equation (Ge Gg W t pe pg : ℝ) (hGe : 0 < Ge) (hGg : 0 < Gg) (hW : 0 < W) (ht : 0 < t)
    (hne : Ge + W - Gg ≠ 0) (epe : pe = exp ((-(Ge + W)) * t))
    (epg : pg = W / (Ge + W - Gg) * (exp ((-Gg) * t) - exp ((-(Ge + W)) * t))) :
    deriv (fun t ↦ W / (Ge + W - Gg) * (exp ((-Gg) * t) - exp ((-(Ge + W)) * t))) t = W * pe - Gg * pg := by
  subst epg epe
  have hder : HasDerivAt (fun t ↦ W / (Ge + W - Gg) * (exp ((-Gg) * t) - exp ((-(Ge + W)) * t))) _ t :=
    (((hasDerivAt_id' _).const_mul (-Gg)).exp.fun_sub ((hasDerivAt_id' _).const_mul (-(Ge + W))).exp).const_mul (W / (Ge + W - Gg))
  rw [hder.deriv]
  field_simp
  ring

/-- The closed form of the ground-state population after a start in e is zero at time zero. -/
theorem ground_population_zero_at_start (Ge Gg W : ℝ) (hGe : 0 < Ge) (hGg : 0 < Gg) (hW : 0 < W) (hne : Ge + W - Gg ≠ 0) :
    W / (Ge + W - Gg) * (exp ((-Gg) * 0) - exp ((-(Ge + W)) * 0)) = 0 := by
  ring

/-- The probability of no click after a start in g, exp(−Gg·t), minus the probability of no click after a start in e, pe + pg, equals the closed form of the visibility Vs. -/
theorem visibility_eq_difference_of_no_click_probabilities (Ge Gg W t Vs pe pg : ℝ) (hGe : 0 < Ge) (hGg : 0 < Gg) (hW : 0 < W) (ht : 0 < t)
    (hne : Ge + W - Gg ≠ 0)
    (eVs : Vs = (Ge - Gg) / (Ge + W - Gg) * (exp ((-Gg) * t) - exp ((-(Ge + W)) * t)))
    (epe : pe = exp ((-(Ge + W)) * t))
    (epg : pg = W / (Ge + W - Gg) * (exp ((-Gg) * t) - exp ((-(Ge + W)) * t))) :
    exp ((-Gg) * t) - pe - pg = Vs := by
  subst epg epe eVs
  field_simp
  ring

/-- The Fermi occupations at two levels equally far above and below the Fermi level add up to one. -/
theorem fermi_occupations_at_opposite_energies_sum_to_one (x : ℝ) (hx : 0 < x) :
    1 / (exp x + 1) + 1 / (exp (-x) + 1) = 1 := by
  simp only [Real.exp_add, Real.exp_sub, Real.exp_neg]
  field_simp
  ring

/-- With the Fermi level midway between the spin levels, the fraction of empty reservoir states at the excited level divided by that at the ground level is exp x, that is, exp(Ez/(2kT)). -/
theorem empty_state_ratio_at_midpoint (x : ℝ) (hx : 0 < x) (hne : 1 - 1 / (exp (-x) + 1) ≠ 0) :
    (1 - 1 / (exp x + 1)) / (1 - 1 / (exp (-x) + 1)) = exp x := by
  simp only [Real.exp_add, Real.exp_sub, Real.exp_neg]
  field_simp
  ring

end EnergySelectiveSpinReadoutVisibilityAnd
